import Mathlib

/-!
# Absorptance of a thin resistive sheet between two dielectrics

A plane light wave of peak electric amplitude Ea falls at normal incidence from a lossless, non-magnetic medium of index n1 onto a resistive sheet of zero thickness. Behind it lies another such medium, of index n2, from which no wave returns. Zv is the impedance of free space, and y = Zv/Rs, with Rs the real sheet resistance. All these are positive, and Den = n1 + n2 + y. The reflected and transmitted electric amplitudes are rr·Ea and tt·Ea.

Premises: the tangential electric field is continuous, the tangential magnetic field drops by the sheet current, the mean Joule heat per area is y·tt²·Ea²/(2·Zv), and a wave of amplitude E in index n has intensity n·E²/(2·Zv).

Agood = 4·n1·y/Den² is the absorptance. Abad = 4·n1²·y/Den² is the wrong expression obtained by omitting n1 from the incident intensity.
-/

open Real

namespace AbsorptanceOfAThinResistiveSheet

/-- The amplitude coefficients rr = (n1 − n2 − y)/Den and tt = 2·n1/Den satisfy 1 + rr = tt, the continuity of the electric field at the sheet. -/
theorem amplitudes_satisfy_electric_boundary_condition (n1 n2 y Den rr tt : ℝ) (hn1 : 0 < n1) (hn2 : 0 < n2) (hy : 0 < y)
    (eDen : Den = n1 + n2 + y) (err : rr = (n1 - n2 - y) / Den) (ett : tt = 2 * n1 / Den) :
    1 + rr = tt := by
  subst ett err eDen
  field_simp
  ring

/-- The same coefficients satisfy n1·(1 − rr) − n2·tt = y·tt, the condition that the magnetic field drops across the sheet by the sheet current. -/
theorem amplitudes_satisfy_magnetic_boundary_condition (n1 n2 y Den rr tt : ℝ) (hn1 : 0 < n1) (hn2 : 0 < n2) (hy : 0 < y)
    (eDen : Den = n1 + n2 + y) (err : rr = (n1 - n2 - y) / Den) (ett : tt = 2 * n1 / Den) :
    n1 * (1 - rr) - n2 * tt = y * tt := by
  subst ett err eDen
  field_simp
  ring

/-- The Joule heat divided by Ea²/(2·Zv), the incident intensity with its factor n1 wrongly omitted, equals Abad = 4·n1²·y/Den². -/
theorem intensity_without_index_gives_wrong_absorptance (n1 n2 y Ea Zv Den Abad tt : ℝ) (hn1 : 0 < n1) (hn2 : 0 < n2) (hy : 0 < y) (hEa : 0 < Ea)
    (hZv : 0 < Zv) (eDen : Den = n1 + n2 + y) (eAbad : Abad = 4 * n1 ^ 2 * y / Den ^ 2)
    (ett : tt = 2 * n1 / Den) :
    y * tt ^ 2 * Ea ^ 2 / (2 * Zv) / (Ea ^ 2 / (2 * Zv)) = Abad := by
  subst ett eAbad eDen
  field_simp
  ring

/-- The factor y/(n1 + n2 + y)², common to Abad and Agood, has the derivative (n1 + n2 − y)/Den³ with respect to y. -/
theorem derivative_of_absorptance_shape_factor (n1 n2 y Den : ℝ) (hn1 : 0 < n1) (hn2 : 0 < n2) (hy : 0 < y) (eDen : Den = n1 + n2 + y) :
    deriv (fun y ↦ y / (n1 + n2 + y) ^ 2) y = (n1 + n2 - y) / Den ^ 3 := by
  subst eDen
  have hder : HasDerivAt (fun y ↦ y / (n1 + n2 + y) ^ 2) _ y :=
    (hasDerivAt_id' _).fun_div (((hasDerivAt_id' _).const_add (n1 + n2)).fun_pow 2) (by positivity)
  rw [hder.deriv]
  field_simp
  ring

/-- At y = n1 + n2, the wrong absorptance takes the value n1²/(n1 + n2). -/
theorem wrong_absorptance_at_y_equal_index_sum (n1 n2 : ℝ) (hn1 : 0 < n1) (hn2 : 0 < n2) :
    4 * n1 ^ 2 * (n1 + n2) / (n1 + n2 + (n1 + n2)) ^ 2 = n1 ^ 2 / (n1 + n2) := by
  field_simp
  ring

/-- For equal indices on both sides, the value n1²/(n1 + n2) of the wrong absorptance reduces to n1/2. -/
theorem wrong_peak_value_for_equal_indices (n1 : ℝ) (hn1 : 0 < n1) :
    n1 ^ 2 / (n1 + n1) = n1 / 2 := by
  field_simp
  ring

/-- The fraction of the incident power that is not reflected, 1 − rr², equals 4·n1·(n2 + y)/Den². -/
theorem unreflected_fraction (n1 n2 y Den rr : ℝ) (hn1 : 0 < n1) (hn2 : 0 < n2) (hy : 0 < y)
    (eDen : Den = n1 + n2 + y) (err : rr = (n1 - n2 - y) / Den) :
    1 - rr ^ 2 = 4 * n1 * (n2 + y) / Den ^ 2 := by
  subst err eDen
  field_simp
  ring

/-- The Joule heat divided by the true incident intensity n1·Ea²/(2·Zv) equals Agood = 4·n1·y/Den². -/
theorem joule_heat_over_incident_intensity_gives_absorptance (n1 n2 y Ea Zv Den Agood tt : ℝ) (hn1 : 0 < n1) (hn2 : 0 < n2) (hy : 0 < y)
    (hEa : 0 < Ea) (hZv : 0 < Zv) (eDen : Den = n1 + n2 + y)
    (eAgood : Agood = 4 * n1 * y / Den ^ 2) (ett : tt = 2 * n1 / Den) :
    y * tt ^ 2 * Ea ^ 2 / (2 * Zv) / (n1 * Ea ^ 2 / (2 * Zv)) = Agood := by
  subst ett eAgood eDen
  field_simp
  ring

/-- The transmittance n2·tt²/n1 equals 4·n1·n2/Den². -/
theorem transmittance_closed_form (n1 n2 y Den tt : ℝ) (hn1 : 0 < n1) (hn2 : 0 < n2) (hy : 0 < y)
    (eDen : Den = n1 + n2 + y) (ett : tt = 2 * n1 / Den) :
    n2 * tt ^ 2 / n1 = 4 * n1 * n2 / Den ^ 2 := by
  subst ett eDen
  field_simp
  ring

/-- One minus the reflectance rr² minus the transmittance n2·tt²/n1 equals the absorptance Agood. -/
theorem reflectance_transmittance_absorptance_balance (n1 n2 y Den Agood rr tt : ℝ) (hn1 : 0 < n1) (hn2 : 0 < n2) (hy : 0 < y)
    (eDen : Den = n1 + n2 + y) (eAgood : Agood = 4 * n1 * y / Den ^ 2)
    (err : rr = (n1 - n2 - y) / Den) (ett : tt = 2 * n1 / Den) :
    1 - rr ^ 2 - n2 * tt ^ 2 / n1 = Agood := by
  subst ett err eAgood eDen
  field_simp
  ring

/-- The absorptance Agood equals n1/(n1 + n2) times the bracket 1 − ((n1 + n2 − y)/(n1 + n2 + y))². -/
theorem absorptance_completed_square_form (n1 n2 y Den Agood : ℝ) (hn1 : 0 < n1) (hn2 : 0 < n2) (hy : 0 < y)
    (eDen : Den = n1 + n2 + y) (eAgood : Agood = 4 * n1 * y / Den ^ 2) :
    Agood = n1 / (n1 + n2) * (1 - ((n1 + n2 - y) / (n1 + n2 + y)) ^ 2) := by
  subst eAgood eDen
  field_simp
  ring

/-- The derivative of the absorptance 4·n1·y/(n1 + n2 + y)² with respect to y vanishes at y = n1 + n2. -/
theorem absorptance_stationary_at_y_equal_index_sum (n1 n2 : ℝ) (hn1 : 0 < n1) (hn2 : 0 < n2) :
    deriv (fun y ↦ 4 * n1 * y / (n1 + n2 + y) ^ 2) (n1 + n2) = 0 := by
  have hder : HasDerivAt (fun y ↦ 4 * n1 * y / (n1 + n2 + y) ^ 2) _ (n1 + n2) :=
    ((hasDerivAt_id' _).const_mul (4 * n1)).fun_div (((hasDerivAt_id' _).const_add (n1 + n2)).fun_pow 2) (by positivity)
  rw [hder.deriv]
  ring

end AbsorptanceOfAThinResistiveSheet
